import Mathlib

/-!
# The mass factor in the infrared intensities of a linear symmetric XY₂ molecule

A linear symmetric molecule Y–X–Y has a dipole moment equal to the sum of two moments directed along its bonds. The potential is kept to second order and the dipole to first order in the displacements, and neither depends on the atomic masses. In this model the integrated infrared intensities of the antisymmetric stretch and of the bend depend on the masses only through a common factor Gs, to which both are proportional. The theorems concern this factor.

MX is the mass of the central atom X and MY the mass of each Y atom; both are positive. The mass factor is Gs = 2/MY + 4/MX, four times the inverse of the reduced mass of the Y pair against X. The mass ratio xs = 2·MY/MX compares the two Y atoms together with X, and MX + 2·MY is the total mass.
-/

open Real

namespace TheMassFactorInTheInfrared

/-- At fixed MY, the logarithmic derivative of the mass factor with respect to the central mass, (MX/Gs)·∂Gs/∂MX, equals −xs/(1 + xs). -/
theorem mass_factor_log_derivative_in_central_mass (MX MY Gs xs : ℝ) (hMX : 0 < MX) (hMY : 0 < MY) (eGs : Gs = 2 / MY + 4 / MX)
    (exs : xs = 2 * MY / MX) :
    MX * deriv (fun MX ↦ 2 / MY + 4 / MX) MX / Gs = (-xs) / (1 + xs) := by
  subst exs eGs
  have hder : HasDerivAt (fun MX ↦ 2 / MY + 4 / MX) _ MX :=
    ((hasDerivAt_const _ 4).fun_div (hasDerivAt_id' _) (by positivity)).const_add (2 / MY)
  rw [hder.deriv]
  field_simp
  ring

/-- The mass factor Gs equals 16 divided by the total mass MX + 2·MY, multiplied by 1 + (xs − 1)²/(4·xs). -/
theorem mass_factor_in_terms_of_total_mass_and_mass_ratio (MX MY Gs xs : ℝ) (hMX : 0 < MX) (hMY : 0 < MY) (eGs : Gs = 2 / MY + 4 / MX)
    (exs : xs = 2 * MY / MX) :
    Gs = 16 / (MX + 2 * MY) * (1 + (xs - 1) ^ 2 / (4 * xs)) := by
  subst exs eGs
  field_simp
  ring

end TheMassFactorInTheInfrared
